import Mathlib

/-!
# Third-order intermodulation from gain and phase distortion in a cubic amplifier

An amplifier is assumed cubic and memoryless in the envelope: y = c₁[1 + (p + jq)|x|²]x, with input envelope x, output envelope y, constant c₁, real gain-distortion (AM-AM) coefficient p and real phase-distortion (AM-PM) coefficient q. A single tone of squared amplitude u has phase error arctan(qu/(1 + pu)) for small u.

For two equal tones, each of amplitude A, with 3√(p² + q²)A² ≪ 1, the power ratio of a third-order intermodulation product to a carrier is approximately r₀² = (pA²)² + (qA²)². This expression is taken as given. The symbols pp and qq denote the magnitudes |p| and |q|, both assumed nonzero. The positive factors s, a and b multiply A², p and q respectively. The fraction of intermodulation power due to AM-AM is w = pp²/(pp² + qq²).
-/

open Real

namespace ThirdOrderIntermodulationFromGainAnd

/-- The derivative of the single-tone phase error arctan(qu/(1 + pu)) with respect to the squared amplitude u equals q at u = 0. -/
theorem phase_error_slope_at_zero_eq_q (p q : ℝ) (hne : 1 + p * 0 ≠ 0) :
    deriv (fun u ↦ arctan (q * u / (1 + p * u))) 0 = q := by
  have hder : HasDerivAt (fun u ↦ arctan (q * u / (1 + p * u))) _ 0 :=
    (((hasDerivAt_id' _).const_mul q).fun_div (((hasDerivAt_id' _).const_mul p).const_add 1) (by positivity)).arctan
  rw [hder.deriv]
  ring

/-- Multiplying A², pp and qq by positive factors s, a and b multiplies the approximate intermodulation-to-carrier power ratio r₀² by s²[wa² + (1 − w)b²]. -/
theorem approx_intermodulation_power_ratio_scaling (A a b s pp qq : ℝ) (hA : 0 < A) (ha : 0 < a) (hb : 0 < b) (hs : 0 < s) (hpp : 0 < pp)
    (hqq : 0 < qq) :
    ((a * pp * s * A ^ 2) ^ 2 + (b * qq * s * A ^ 2) ^ 2) / ((pp * A ^ 2) ^ 2 + (qq * A ^ 2) ^ 2) = s ^ 2 * (pp ^ 2 / (pp ^ 2 + qq ^ 2) * a ^ 2 + (1 - pp ^ 2 / (pp ^ 2 + qq ^ 2)) * b ^ 2) := by
  field_simp
  ring

/-- Doubling the AM-PM magnitude qq at fixed pp multiplies pp² + qq², to which the intermodulation power is proportional, by 4 − 3w. -/
theorem intermodulation_power_factor_on_doubling_am_pm (pp qq : ℝ) (hpp : 0 < pp) (hqq : 0 < qq) :
    (pp ^ 2 + (2 * qq) ^ 2) / (pp ^ 2 + qq ^ 2) = 4 - 3 * pp ^ 2 / (pp ^ 2 + qq ^ 2) := by
  field_simp
  ring

end ThirdOrderIntermodulationFromGainAnd
